import Mathlib

/-!
# Effective diffusivity of boron in kick-out diffusion

Substitutional boron diffuses by the kick-out reaction B_s + I ⇌ B_i, in local equilibrium and with few B_i. The net interstitial flux, counting I and B_i, is zero. C0 is the substitutional concentration at the surface, C1 that at the inner side of a layer. The supersaturation s is the concentration of I divided by its equilibrium value, with s = 1 at the surface. D is the boron diffusivity at uniform s = 1, G the diffusivity of I times its equilibrium concentration, and a = D/G. The boron flux times the layer thickness is D(C0 − C1)/(1 + a C1), and the effective diffusivity is minus its derivative with respect to C1. Where x appears, the concentration is taken as C = C0 exp(−x), with x the depth in units of the decay length, and s = (1 + a C0)/(1 + a C).
-/

open Real

namespace EffectiveDiffusivityOfBoronInKick

/-- Minus the derivative of the boron flux times the layer thickness, with respect to the inner concentration C1, is D(1 + a C0)/(1 + a C1)². -/
theorem effective_diffusivity_from_layer_flux (D a C0 C1 : ℝ) (hD : 0 < D) (ha : 0 < a) (hC0 : 0 < C0) (hC1 : 0 < C1) :
    -deriv (fun C1 ↦ D * (C0 - C1) / (1 + a * C1)) C1 = D * (1 + a * C0) / (1 + a * C1) ^ 2 := by
  have hder : HasDerivAt (fun C1 ↦ D * (C0 - C1) / (1 + a * C1)) _ C1 :=
    (((hasDerivAt_id' _).const_sub C0).const_mul D).fun_div (((hasDerivAt_id' _).const_mul a).const_add 1) (by positivity)
  rw [hder.deriv]
  ring

/-- For the exponential boron profile with supersaturation s = (1 + a C0)/(1 + a C), the fluxes of B_i and I add up to zero at every depth x > 0. -/
theorem net_interstitial_flux_zero_for_exponential_profile (D G C0 x : ℝ) (hD : 0 < D) (hG : 0 < G) (hC0 : 0 < C0) (hx : 0 < x) :
    D * deriv (fun x ↦ C0 * exp (-x) * (1 + D * C0 / G) / (1 + D * C0 * exp (-x) / G)) x + G * deriv (fun x ↦ (1 + D * C0 / G) / (1 + D * C0 * exp (-x) / G)) x = 0 := by
  have hder1 : HasDerivAt (fun x ↦ C0 * exp (-x) * (1 + D * C0 / G) / (1 + D * C0 * exp (-x) / G)) _ x :=
    (((hasDerivAt_id' _).fun_neg.exp.const_mul C0).mul_const (1 + D * C0 / G)).fun_div ((((hasDerivAt_id' _).fun_neg.exp.const_mul (D * C0)).div_const G).const_add 1) (by positivity)
  have hder2 : HasDerivAt (fun x ↦ (1 + D * C0 / G) / (1 + D * C0 * exp (-x) / G)) _ x :=
    (hasDerivAt_const _ (1 + D * C0 / G)).fun_div ((((hasDerivAt_id' _).fun_neg.exp.const_mul (D * C0)).div_const G).const_add 1) (by positivity)
  rw [hder1.deriv, hder2.deriv]
  field_simp
  ring

/-- The effective diffusivity at zero boron concentration is (1 + a C0)² times that at the surface concentration C0. -/
theorem tail_to_surface_diffusivity_ratio (a C0 : ℝ) (ha : 0 < a) (hC0 : 0 < C0)
    (hne : deriv (fun C1 ↦ (C0 - C1) / (1 + a * C1)) C0 ≠ 0) (hne1 : 1 + a * 0 ≠ 0) :
    deriv (fun C1 ↦ (C0 - C1) / (1 + a * C1)) 0 / deriv (fun C1 ↦ (C0 - C1) / (1 + a * C1)) C0 = (1 + a * C0) ^ 2 := by
  have hder1 : HasDerivAt (fun C1 ↦ (C0 - C1) / (1 + a * C1)) _ 0 :=
    ((hasDerivAt_id' _).const_sub C0).fun_div (((hasDerivAt_id' _).const_mul a).const_add 1) (by positivity)
  have hder2 : HasDerivAt (fun C1 ↦ (C0 - C1) / (1 + a * C1)) _ C0 :=
    ((hasDerivAt_id' _).const_sub C0).fun_div (((hasDerivAt_id' _).const_mul a).const_add 1) (by positivity)
  rw [hder1.deriv, hder2.deriv]
  grind

end EffectiveDiffusivityOfBoronInKick
